import Mathlib

/-!
# Charge amplifier with finite gain: static error, bandwidth and feedback resistor

A charge Q feeds a linear inverting amplifier with feedback capacitor C_f and total input capacitance C_in (sensor, cable, amplifier). The amplifier has no input current, zero output impedance and gain a0/(1+if/f_p) at frequency f; f_t = a0·f_p.

Here xs = C_in/C_f, β = 1/(1+xs) is the feedback fraction, and eS or es is the inverse static loop gain (1+xs)/a0. The response H = −C_f·V_out/Q is low-pass, with static value 1/(1+eS), static error eS/(1+eS) and half-power bandwidth f_c; wc = f_c/f_t.

A resistor R_f across C_f, with rs = 1/(2π·R_f·C_f·f_t), makes H band-pass, with peak 1/Ds at frequency f₀ and half-power width B; Bs = B/f_t and w0sq = (f₀/f_t)². The circuit rings when η = f₀²/B² exceeds 1/4. The expressions for wc, Ds, Bs and w0sq are taken as premises.
-/

open Real

namespace ChargeAmplifierWithFiniteGainStatic

/-- The static response 1/(1+eS) times the bandwidth in units of f_t equals the feedback fraction β = 1/(1+xs). -/
theorem static_response_times_bandwidth_eq_feedback_fraction (a0 xs eS wc : ℝ) (ha0 : 0 < a0) (hxs : 0 < xs) (eeS : eS = (1 + xs) / a0)
    (ewc : wc = 1 / (1 + xs) + 1 / a0) :
    wc / (1 + eS) = 1 / (1 + xs) := by
  subst ewc eeS
  field_simp

/-- The static error times the bandwidth equals the open-loop pole frequency f_p, which is 1/a0 in units of f_t, whatever the capacitance ratio xs. -/
theorem static_error_times_bandwidth_eq_open_loop_pole (a0 xs eS wc : ℝ) (ha0 : 0 < a0) (hxs : 0 < xs) (eeS : eS = (1 + xs) / a0)
    (ewc : wc = 1 / (1 + xs) + 1 / a0) :
    wc * eS / (1 + eS) = 1 / a0 := by
  subst ewc eeS
  field_simp

/-- At the capacitance ratio xs = a0 − 1, where the static loop gain is 1, the normalised bandwidth 1/(1+xs) + 1/a0 equals 2/a0, that is, f_c = 2f_p. -/
theorem bandwidth_at_unit_loop_gain_eq_twice_open_loop_pole (a0 : ℝ) (ha0 : 0 < a0) (hne : 1 + (a0 - 1) ≠ 0) :
    1 / (1 + (a0 - 1)) + 1 / a0 = 2 / a0 := by
  ring

/-- With the feedback resistor, the squared ratio of peak frequency to band width, η = w0sq/Bs², equals rs(1+xs+eS)/(1+eS+rs)². -/
theorem eta_in_dimensionless_groups (a0 xs rs eS Ds Bs w0sq : ℝ) (ha0 : 0 < a0) (hxs : 0 < xs) (hrs : 0 < rs)
    (eeS : eS = (1 + xs) / a0) (eDs : Ds = 1 + eS + rs) (eBs : Bs = Ds / (1 + xs))
    (ew0sq : w0sq = rs * (1 + 1 / a0) / (1 + xs)) :
    w0sq / Bs ^ 2 = rs * (1 + xs + eS) / (1 + eS + rs) ^ 2 := by
  subst ew0sq eBs eDs eeS
  field_simp

/-- At fixed xs and es, the derivative of η with respect to rs vanishes at rs = 1 + es. -/
theorem eta_stationary_at_rs_eq_one_add_es (xs es : ℝ) (hxs : 0 < xs) (hes : 0 < es) :
    deriv (fun rs ↦ rs * (1 + xs + es) / (1 + es + rs) ^ 2) (1 + es) = 0 := by
  have hder : HasDerivAt (fun rs ↦ rs * (1 + xs + es) / (1 + es + rs) ^ 2) _ (1 + es) :=
    ((hasDerivAt_id' _).mul_const (1 + xs + es)).fun_div (((hasDerivAt_id' _).const_add (1 + es)).fun_pow 2) (by positivity)
  rw [hder.deriv]
  ring

/-- At rs = 1 + es, η equals (1+xs+es)/(4(1+es)). -/
theorem eta_value_at_rs_eq_one_add_es (xs es : ℝ) (hxs : 0 < xs) (hes : 0 < es) :
    (1 + es) * (1 + xs + es) / (1 + es + (1 + es)) ^ 2 = (1 + xs + es) / (4 * (1 + es)) := by
  field_simp
  ring

/-- At rs = (√(1+xs+es) − √xs)², η equals 1/4, the threshold value for ringing. -/
theorem eta_eq_quarter_at_lower_ringing_threshold (xs es : ℝ) (hxs : 0 < xs) (hes : 0 < es)
    (hne : (1 + es + (√(1 + xs + es) - √xs) ^ 2) ^ 2 ≠ 0) :
    (√(1 + xs + es) - √xs) ^ 2 * (1 + xs + es) / (1 + es + (√(1 + xs + es) - √xs) ^ 2) ^ 2 = 1 / 4 := by
  grind

end ChargeAmplifierWithFiniteGainStatic
